import Mathlib

/-!
# Carrier generation through a defect level in a depleted semiconductor

Defects with a single energy level in a semiconductor exchange one electron at a time with either band. Carrier statistics are nondegenerate. In the depleted region, emitted carriers leave at once, so free carrier densities are zero, and the emission coefficients keep their equilibrium values.

q1 and q2 are the capture coefficients for electrons and holes, dens is the defect density and nis the intrinsic carrier density. x is the defect level minus the intrinsic Fermi level, divided by kT; y is the equilibrium Fermi level minus the intrinsic Fermi level, divided by kT. In equilibrium, a defect holds its electron with probability 1/(1 + exp(x − y)), and the electron and hole densities are nis·exp(y) and nis·exp(−y).

u = 1/(q2·dens) and v = 1/(q1·dens) are the capture lifetimes of holes and electrons. The generation lifetime is u·exp(x) + v·exp(−x).
-/

open Real

namespace CarrierGenerationThroughADefectLevel

/-- The equilibrium electron capture rate per defect, divided by the probability that the defect is filled, equals q1·nis·exp(x). By detailed balance this quotient is the electron emission coefficient. -/
theorem electron_emission_coefficient_from_detailed_balance (q1 nis x y : ℝ) (hq1 : 0 < q1) (hnis : 0 < nis) :
    q1 * nis * exp y * (1 - 1 / (1 + exp (x - y))) / (1 / (1 + exp (x - y))) = q1 * nis * exp x := by
  simp only [Real.exp_add, Real.exp_sub, Real.exp_neg]
  field_simp
  ring

/-- The equilibrium hole capture rate per defect, divided by the probability that the defect is empty, equals q2·nis·exp(−x). By detailed balance this quotient is the hole emission coefficient. -/
theorem hole_emission_coefficient_from_detailed_balance (q2 nis x y : ℝ) (hq2 : 0 < q2) (hnis : 0 < nis) (hne : 1 - 1 / (1 + exp (x - y)) ≠ 0) :
    q2 * nis * exp (-y) * (1 / (1 + exp (x - y))) / (1 - 1 / (1 + exp (x - y))) = q2 * nis * exp (-x) := by
  simp only [Real.exp_add, Real.exp_sub, Real.exp_neg]
  field_simp
  ring

/-- The defect density divided by the sum of the mean waits for electron and hole emission equals the intrinsic carrier density divided by the generation lifetime. -/
theorem generation_rate_eq_intrinsic_density_div_lifetime (q1 q2 dens nis x : ℝ) (hq1 : 0 < q1) (hq2 : 0 < q2) (hdens : 0 < dens) (hnis : 0 < nis) :
    dens / (1 / (q1 * nis * exp x) + 1 / (q2 * nis * exp (-x))) = nis / (exp x / (q2 * dens) + exp (-x) / (q1 * dens)) := by
  simp only [Real.exp_add, Real.exp_sub, Real.exp_neg]
  field_simp
  ring

/-- At fixed capture lifetimes, the derivative with respect to x of the logarithm of the inverse generation lifetime is −(u·exp(x) − v·exp(−x)) divided by the generation lifetime. -/
theorem deriv_log_inverse_generation_lifetime_wrt_level (u v x : ℝ) (hu : 0 < u) (hv : 0 < v) :
    deriv (fun x ↦ log (1 / (u * exp x + v * exp (-x)))) x = (-(u * exp x - v * exp (-x))) / (u * exp x + v * exp (-x)) := by
  have hder : HasDerivAt (fun x ↦ log (1 / (u * exp x + v * exp (-x)))) _ x :=
    ((hasDerivAt_const _ 1).fun_div (((hasDerivAt_id' _).exp.const_mul u).fun_add ((hasDerivAt_id' _).fun_neg.exp.const_mul v)) (by positivity)).log (by positivity)
  rw [hder.deriv]
  field_simp
  ring

end CarrierGenerationThroughADefectLevel
